import Mathlib

/-!
# Exponent identities for the overlap and moment integrals of two Gaussians

Overlap and moment integrals of Cartesian Gaussians factorise into one-dimensional integrals. Along the coordinate x, take two factors exp(−al·(x − xA)²) and exp(−be·(x − xB)²), with real centres xA, xB and positive exponents al, be. The total exponent is ps = al + be, and Ps = (al·xA + be·xB)/ps is the exponent-weighted centre. Moments are taken about a third point xC. The real variables s, t, u belong to the generating function of the integrals, in which they count the powers of x − xA, x − xB and x − xC, respectively. Up to a constant factor, this function is the integral over x of exp(s·(x − xA) + t·(x − xB) + u·(x − xC) − ps·(x − Ps)²). The theorems are algebraic identities for the exponents of the integrands.
-/

open Real

namespace ExponentIdentitiesForTheOverlapAnd

/-- The sum of the quadratic forms of two Gaussians centred at xA and xB equals one quadratic form centred at Ps with coefficient ps, plus the x-independent term (al·be/ps)·(xA − xB)². -/
theorem gaussian_product_exponent (x xA xB al be ps Ps : ℝ) (hal : 0 < al) (hbe : 0 < be) (eps : ps = al + be)
    (ePs : Ps = (al * xA + be * xB) / ps) :
    al * (x - xA) ^ 2 + be * (x - xB) ^ 2 = ps * (x - Ps) ^ 2 + al * be / ps * (xA - xB) ^ 2 := by
  subst ePs eps
  field_simp
  ring

/-- Completing the square writes the exponent of the generating function's integrand as the x-independent part s·(Ps − xA) + t·(Ps − xB) + u·(Ps − xC) + (s + t + u)²/(4·ps), minus ps times the squared distance of x from the shifted centre Ps + (s + t + u)/(2·ps). -/
theorem generating_function_exponent_completed_square (x s t u xA xB xC al be ps Ps : ℝ) (hal : 0 < al) (hbe : 0 < be) (eps : ps = al + be)
    (ePs : Ps = (al * xA + be * xB) / ps) :
    s * (x - xA) + t * (x - xB) + u * (x - xC) - ps * (x - Ps) ^ 2 = s * (Ps - xA) + t * (Ps - xB) + u * (Ps - xC) + (s + t + u) ^ 2 / (4 * ps) - ps * (x - Ps - (s + t + u) / (2 * ps)) ^ 2 := by
  subst ePs eps
  field_simp
  ring

end ExponentIdentitiesForTheOverlapAnd
